import Mathlib

/-!
# Shear-lag relaxation of a strained strip between two cuts

A strip under uniform axial tension s is cut at both ends, which frees its end faces of axial stress. It adheres perfectly to a compliant layer on a rigid substrate. The response is linear elastic with small strains. The axial displacement caused by the cuts is uniform through the strip thickness, and the layer carries only shear.

L is the length of the strip between the cuts, h its thickness, and Em its axial modulus, the ratio of the changes in axial stress and axial strain caused by the cuts. The layer has thickness t and shear modulus G. The position x along the strip is measured from its centre. The shear-lag length is kk = √(Em·h·t/G). At x, us is the axial displacement caused by the cuts, and sg is the axial stress after the cuts.
-/

open Real

namespace ShearLagRelaxationOfAStrained

/-- For the hyperbolic-sine displacement profile, the initial stress plus the axial modulus times the displacement gradient equals the stress profile sg. -/
theorem axial_stress_from_displacement_profile (x L Em h t G s kk sg : ℝ) (hL : 0 < L) (hEm : 0 < Em) (hh : 0 < h) (ht : 0 < t)
    (hG : 0 < G) (hs : 0 < s) (ekk : kk = √(Em * h * t / G))
    (esg : sg = s * (1 - cosh (x / kk) / cosh (L / (2 * kk)))) :
    s + Em * deriv (fun x ↦ (-(s * √(Em * h * t / G) / Em)) * sinh (x / √(Em * h * t / G)) / cosh (L / (2 * √(Em * h * t / G)))) x = sg := by
  subst esg ekk
  have hder : HasDerivAt (fun x ↦ (-(s * √(Em * h * t / G) / Em)) * sinh (x / √(Em * h * t / G)) / cosh (L / (2 * √(Em * h * t / G)))) _ x :=
    (((hasDerivAt_id' _).div_const (√(Em * h * t / G))).sinh.const_mul (-(s * √(Em * h * t / G) / Em))).div_const (cosh (L / (2 * √(Em * h * t / G))))
  rw [hder.deriv]
  field_simp
  ring

/-- The strip thickness times the gradient of the axial stress profile equals the shear stress G·us/t in the layer. -/
theorem stress_profile_satisfies_force_balance (x L Em h t G s kk us : ℝ) (hL : 0 < L) (hEm : 0 < Em) (hh : 0 < h) (ht : 0 < t)
    (hG : 0 < G) (hs : 0 < s) (ekk : kk = √(Em * h * t / G))
    (eus : us = (-(s * kk / Em)) * sinh (x / kk) / cosh (L / (2 * kk))) :
    h * deriv (fun x ↦ s * (1 - cosh (x / √(Em * h * t / G)) / cosh (L / (2 * √(Em * h * t / G))))) x = G * us / t := by
  subst eus ekk
  have hder : HasDerivAt (fun x ↦ s * (1 - cosh (x / √(Em * h * t / G)) / cosh (L / (2 * √(Em * h * t / G))))) _ x :=
    ((((hasDerivAt_id' _).div_const (√(Em * h * t / G))).cosh.div_const (cosh (L / (2 * √(Em * h * t / G))))).const_sub 1).const_mul s
  rw [hder.deriv]
  grind

/-- The axial stress profile is zero at the end face x = L/2. -/
theorem axial_stress_vanishes_at_right_end (L Em h t G s : ℝ) (hL : 0 < L) (hEm : 0 < Em) (hh : 0 < h) (ht : 0 < t) (hG : 0 < G)
    (hs : 0 < s) :
    s * (1 - cosh (L / 2 / √(Em * h * t / G)) / cosh (L / (2 * √(Em * h * t / G)))) = 0 := by
  field_simp
  ring

end ShearLagRelaxationOfAStrained
